import Mathlib

/-!
# Fan power for filters and ducts in series

A fan drives air of constant density rho around a closed loop through filters and a round duct in series. The volume flow is Q. The filters have the pressure loss a·Q and the duct has the pressure loss b·Q², with constant a and b. The duct has diameter D, total length L and mean velocity 4·Q/(π·D²). Its constant friction factor lam gives the wall shear stress lam·rho·velocity²/8, and K is the constant loss coefficient of all bends and transitions together. The constant eta is the overall efficiency of fan and drive: the mechanical power given to the air divided by the power that the drive draws. The power drawn at steady flow Q is Pw = (a·Q² + b·Q³)/eta. The local exponent nloc is Q times the derivative of the logarithm of this power with respect to Q. The flow deviation d is the amount by which an alternating flow lies above or below its mean Q.
-/

open Real

namespace FanPowerForFiltersAndDucts

/-- The wall friction force divided by the duct's cross-sectional area, plus the pressure loss of bends and transitions, equals Q² times the coefficient 8·rho·(lam·L/D + K)/(π²·D⁴). -/
theorem duct_pressure_loss_eq_coefficient_mul_flow_sq (Q rho D lam L K : ℝ) (hQ : 0 < Q) (hrho : 0 < rho) (hD : 0 < D) (hlam : 0 < lam)
    (hL : 0 < L) (hK : 0 < K) :
    π * D * L * (lam * rho * (4 * Q / (π * D ^ 2)) ^ 2 / 8) / (π * D ^ 2 / 4) + K * rho * (4 * Q / (π * D ^ 2)) ^ 2 / 2 = 8 * rho * (lam * L / D + K) / (π ^ 2 * D ^ 4) * Q ^ 2 := by
  field_simp
  ring

/-- The local exponent of the power drawn is 2 plus the duct's share of the total pressure loss, b·Q/(a + b·Q). -/
theorem local_power_exponent_eq_two_add_duct_share (Q a b eta nloc : ℝ) (hQ : 0 < Q) (ha : 0 < a) (hb : 0 < b) (heta : 0 < eta)
    (enloc : nloc = Q * deriv (fun Q ↦ log ((a * Q ^ 2 + b * Q ^ 3) / eta)) Q) :
    nloc = 2 + b * Q / (a + b * Q) := by
  subst enloc
  have hder : HasDerivAt (fun Q ↦ log ((a * Q ^ 2 + b * Q ^ 3) / eta)) _ Q :=
    (((((hasDerivAt_id' _).fun_pow 2).const_mul a).fun_add (((hasDerivAt_id' _).fun_pow 3).const_mul b)).div_const eta).log (by positivity)
  rw [hder.deriv]
  field_simp
  ring

/-- When the flow is Q + d for half of the time and Q − d for the other half, the mean power drawn minus the power at steady flow Q is (a + 3·b·Q)·d²/eta. -/
theorem alternating_flow_excess_mean_power (Q a b eta d Pw : ℝ) (hQ : 0 < Q) (ha : 0 < a) (hb : 0 < b) (heta : 0 < eta) (hd : 0 < d)
    (ePw : Pw = (a * Q ^ 2 + b * Q ^ 3) / eta) :
    ((a * (Q + d) ^ 2 + b * (Q + d) ^ 3) / eta + (a * (Q - d) ^ 2 + b * (Q - d) ^ 3) / eta) / 2 - Pw = (a + 3 * b * Q) * d ^ 2 / eta := by
  subst ePw
  ring

end FanPowerForFiltersAndDucts
